import Mathlib

/-!
# Static and isothermal output conductance of a self-heated LDMOS transistor

A silicon LDMOS transistor at fixed gate voltage has one temperature T. Its electrical power leaves as heat through a constant thermal resistance r to a base at fixed temperature. At the steady operating point, v is the drain–source voltage, cur the drain current I, gz = (∂I/∂v)_T the isothermal output conductance and bz = −(∂I/∂T)_v. The static curve, with self-heating, has the slope gstat = (gz − bz·r·cur)/(1 + bz·r·v).

For a current law linear in voltage and temperature, a + s·v is the current at base temperature and ilin the static current, so ilin = a + s·v − bz·r·v·ilin.

A small constant voltage step is applied at time zero. At time t, theta is the additional temperature rise divided by the step. ct is the heat capacity, and tau = r·ct/(1 + bz·r·v) is the time constant of this rise, including the feedback of temperature on the current.
-/

open Real

namespace StaticAndIsothermalOutputConductanceOf

/-- For the linear current law, the derivative of the static current with respect to the drain voltage is (s − bz·r·ilin)/(1 + bz·r·v). -/
theorem static_slope_for_linear_current_law (v bz r a s ilin : ℝ) (hv : 0 < v) (hbz : 0 < bz) (hr : 0 < r) (ha : 0 < a) (hs : 0 < s)
    (eilin : ilin = (a + s * v) / (1 + bz * r * v)) :
    deriv (fun v ↦ (a + s * v) / (1 + bz * r * v)) v = (s - bz * r * ilin) / (1 + bz * r * v) := by
  subst eilin
  have hder : HasDerivAt (fun v ↦ (a + s * v) / (1 + bz * r * v)) _ v :=
    (((hasDerivAt_id' _).const_mul s).const_add a).fun_div (((hasDerivAt_id' _).const_mul (bz * r)).const_add 1) (by positivity)
  rw [hder.deriv]
  field_simp

/-- The exponential temperature response to a small voltage step satisfies the linearized energy balance. Per unit voltage step, the rate of heat storage equals the change of electrical power minus the additional heat flow to the base. -/
theorem temperature_rise_satisfies_linearized_energy_balance (v cur gz bz r ct t tau theta : ℝ) (hv : 0 < v) (hcur : 0 < cur) (hgz : 0 < gz)
    (hbz : 0 < bz) (hr : 0 < r) (hct : 0 < ct) (ht : 0 < t)
    (etau : tau = r * ct / (1 + bz * r * v))
    (etheta : theta = r * (cur + gz * v) / (1 + bz * r * v) * (1 - exp ((-t) / tau))) :
    ct * deriv (fun t ↦ r * (cur + gz * v) / (1 + bz * r * v) * (1 - exp ((-t) / (r * ct / (1 + bz * r * v))))) t = cur + v * (gz - bz * theta) - theta / r := by
  subst etheta etau
  have hder : HasDerivAt (fun t ↦ r * (cur + gz * v) / (1 + bz * r * v) * (1 - exp ((-t) / (r * ct / (1 + bz * r * v))))) _ t :=
    (((hasDerivAt_id' _).fun_neg.div_const (r * ct / (1 + bz * r * v))).exp.const_sub 1).const_mul (r * (cur + gz * v) / (1 + bz * r * v))
  rw [hder.deriv]
  field_simp
  ring

/-- The expression for the additional temperature rise is zero at time zero. -/
theorem temperature_rise_zero_at_step (v cur gz bz r ct : ℝ) (hv : 0 < v) (hcur : 0 < cur) (hgz : 0 < gz) (hbz : 0 < bz)
    (hr : 0 < r) (hct : 0 < ct) :
    r * (cur + gz * v) / (1 + bz * r * v) * (1 - exp ((-0) / (r * ct / (1 + bz * r * v)))) = 0 := by
  norm_num

/-- The change of current per unit voltage step, gz − bz·theta, equals the static conductance plus an exponentially decaying term. The amplitude of this term is the isothermal minus the static conductance, and its time constant is tau. -/
theorem current_response_from_isothermal_and_static_conductance (v cur gz bz r ct t gstat tau theta : ℝ) (hv : 0 < v) (hcur : 0 < cur) (hgz : 0 < gz)
    (hbz : 0 < bz) (hr : 0 < r) (hct : 0 < ct) (ht : 0 < t)
    (egstat : gstat = (gz - bz * r * cur) / (1 + bz * r * v))
    (etau : tau = r * ct / (1 + bz * r * v))
    (etheta : theta = r * (cur + gz * v) / (1 + bz * r * v) * (1 - exp ((-t) / tau))) :
    gz - bz * theta = gstat + (gz - gstat) * exp ((-t) / tau) := by
  subst etheta etau egstat
  field_simp
  ring

/-- The sum of the static conductance and cur/v equals the sum of the isothermal conductance and cur/v, divided by 1 + bz·r·v. -/
theorem static_conductance_plus_current_voltage_ratio (v cur gz bz r gstat : ℝ) (hv : 0 < v) (hcur : 0 < cur) (hgz : 0 < gz) (hbz : 0 < bz)
    (hr : 0 < r) (egstat : gstat = (gz - bz * r * cur) / (1 + bz * r * v)) :
    gstat + cur / v = (gz + cur / v) / (1 + bz * r * v) := by
  subst egstat
  field_simp
  ring

/-- The isothermal conductance equals the static conductance multiplied by 1 + bz·r·v, plus bz·r·cur. -/
theorem isothermal_conductance_from_static_conductance (v cur gz bz r gstat : ℝ) (hv : 0 < v) (hcur : 0 < cur) (hgz : 0 < gz) (hbz : 0 < bz)
    (hr : 0 < r) (egstat : gstat = (gz - bz * r * cur) / (1 + bz * r * v)) :
    (1 + bz * r * v) * gstat + bz * r * cur = gz := by
  subst egstat
  field_simp
  ring

end StaticAndIsothermalOutputConductanceOf
